import Mathlib

/-!
# Electronegativity equalisation and the potential step at an oxide–oxide interface

A planar interface between two insulating oxides carries Ns identical neutral cation pairs per unit area. Sites 1 and 2 occupy planes at normal coordinates xg and xg+ds. With n excess electrons, their energies are −ca·n + ha·n²/2 and −cb·n + hb·n²/2: ca, cb are electronegativities, ha, hb hardnesses, Xs = cb−ca, Hs = ha+hb. Each pair transfers x electrons from site 1 to site 2. The charges form uniform sheets of density ±qs·Ns·x (qs is the elementary charge) in a medium of absolute permittivity es, without external field. The field energy per pair is Us·x²/2, with charging energy Us = qs²·Ns·ds/es. The step ΔV, plane 1's potential minus plane 2's, obeys qs·ΔV = Us·x. Equilibrium minimises the total energy, giving qs·ΔV = Xs·Us/(Hs+Us). Nz = es·Hs/(qs²·ds) is the pair density at which Us = Hs. The theorems' variables are positive.
-/

open Real

namespace ElectronegativityEqualisationAndThePotentialStep

/-- For the quadratic site energy, the energy changes on removing one electron and on adding one sum to the hardness ha. That is, the ionisation energy minus the electron affinity equals the hardness. -/
theorem ionisation_energy_sub_affinity_eq_hardness (ca ha : ℝ) (hca : 0 < ca) (hha : 0 < ha) :
    (-ca) * (-1) + ha * (-1) ^ 2 / 2 + ((-ca) * 1 + ha * 1 ^ 2 / 2) = ha := by
  ring

/-- For the quadratic site energy, the mean of the ionisation energy and the electron affinity equals the electronegativity ca. -/
theorem mean_of_ionisation_energy_and_affinity_eq_electronegativity (ca ha : ℝ) (hca : 0 < ca) (hha : 0 < ha) :
    ((-ca) * (-1) + ha * (-1) ^ 2 / 2 - ((-ca) * 1 + ha * 1 ^ 2 / 2)) / 2 = ca := by
  ring

/-- After x electrons pass from site 1 to site 2, the two site energies sum to −(cb − ca)·x + (ha + hb)·x²/2. The electronegativities enter as a difference and the hardnesses as a sum. -/
theorem pair_chemical_energy_after_transfer (x ca cb ha hb : ℝ) (hx : 0 < x) (hca : 0 < ca) (hcb : 0 < cb) (hha : 0 < ha)
    (hhb : 0 < hb) :
    (-ca) * (-x) + ha * (-x) ^ 2 / 2 + ((-cb) * x + hb * x ^ 2 / 2) = (-(cb - ca)) * x + (ha + hb) * x ^ 2 / 2 := by
  ring

/-- For sheets of charge density +qs·Ns·x at xg and −qs·Ns·x at xg + ds, minus the dipole moment per unit area divided by the permittivity equals qs·Ns·ds·x/es, the expression for the potential step, whatever the position xg. -/
theorem double_layer_step_from_sheet_dipole_moment (Ns ds es qs x xg : ℝ) (hNs : 0 < Ns) (hds : 0 < ds) (hes : 0 < es) (hqs : 0 < qs)
    (hx : 0 < x) (hxg : 0 < xg) :
    (-(qs * Ns * x * xg - qs * Ns * x * (xg + ds))) / es = qs * Ns * ds * x / es := by
  ring

/-- The total energy per pair, −Xs·x + (Hs + Us)·x²/2, equals (Hs + Us)/2 times the squared deviation of the transfer x from Xs/(Hs + Us), minus the constant Xs²/(2(Hs + Us)). -/
theorem total_pair_energy_completed_square (Xs Hs Us x : ℝ) (hXs : 0 < Xs) (hHs : 0 < Hs) (hUs : 0 < Us) (hx : 0 < x) :
    (-Xs) * x + (Hs + Us) * x ^ 2 / 2 = (Hs + Us) * (x - Xs / (Hs + Us)) ^ 2 / 2 - Xs ^ 2 / (2 * (Hs + Us)) := by
  field_simp
  ring

/-- Minus the derivative of the total energy per pair with respect to the transfer x equals the initial electronegativity difference Xs, less the hardness term Hs·x and the electrostatic shift Us·x. -/
theorem neg_energy_derivative_eq_effective_electronegativity_difference (Xs Hs Us x : ℝ) (hXs : 0 < Xs) (hHs : 0 < Hs) (hUs : 0 < Us) (hx : 0 < x) :
    -deriv (fun x ↦ (-Xs) * x + (Hs + Us) * x ^ 2 / 2) x = Xs - Hs * x - Us * x := by
  have hder : HasDerivAt (fun x ↦ (-Xs) * x + (Hs + Us) * x ^ 2 / 2) _ x :=
    ((hasDerivAt_id' _).const_mul (-Xs)).fun_add ((((hasDerivAt_id' _).fun_pow 2).const_mul (Hs + Us)).div_const 2)
  rw [hder.deriv]
  ring

/-- The electronegativity difference Xs exceeds the equilibrium step energy qs·ΔV = Xs·Us/(Hs + Us) by Xs·Hs/(Hs + Us). -/
theorem electronegativity_difference_sub_step_energy (Xs Hs Us : ℝ) (hXs : 0 < Xs) (hHs : 0 < Hs) (hUs : 0 < Us) :
    Xs - Xs * Us / (Hs + Us) = Xs * Hs / (Hs + Us) := by
  field_simp
  ring

/-- With the charging energy written as qs²·Ns·ds/es, the fraction Us/(Hs + Us) equals Ns/(Ns + Nz), where Nz stands for es·Hs/(qs²·ds). -/
theorem step_fraction_in_terms_of_pair_density (Hs Ns ds es qs : ℝ) (hHs : 0 < Hs) (hNs : 0 < Ns) (hds : 0 < ds) (hes : 0 < es)
    (hqs : 0 < qs) :
    qs ^ 2 * Ns * ds / es / (Hs + qs ^ 2 * Ns * ds / es) = Ns / (Ns + es * Hs / (qs ^ 2 * ds)) := by
  field_simp
  ring

/-- At fixed Nz, the derivative of the fraction Ns/(Ns + Nz) with respect to the pair density Ns is Nz/(Ns + Nz)². -/
theorem step_fraction_derivative_in_pair_density (Ns Nz : ℝ) (hNs : 0 < Ns) (hNz : 0 < Nz) :
    deriv (fun Ns ↦ Ns / (Ns + Nz)) Ns = Nz / (Ns + Nz) ^ 2 := by
  have hder : HasDerivAt (fun Ns ↦ Ns / (Ns + Nz)) _ Ns :=
    (hasDerivAt_id' _).fun_div ((hasDerivAt_id' _).add_const Nz) (by positivity)
  rw [hder.deriv]
  ring

/-- The reciprocal of the equilibrium step energy Xs·Us/(Hs + Us) is the sum of the reciprocals of the electronegativity difference Xs and of the linear law Xs·Us/Hs. -/
theorem reciprocal_step_energy_eq_sum_of_reciprocals (Xs Hs Us : ℝ) (hXs : 0 < Xs) (hHs : 0 < Hs) (hUs : 0 < Us) :
    (Hs + Us) / (Xs * Us) = 1 / Xs + Hs / (Xs * Us) := by
  field_simp
  ring

/-- At fixed Xs and Hs, the logarithmic derivative ∂ln(qs·ΔV)/∂ln Us of the equilibrium step energy with respect to the charging energy is Hs/(Hs + Us). -/
theorem step_log_sensitivity_to_charging_energy (Xs Hs Us : ℝ) (hXs : 0 < Xs) (hHs : 0 < Hs) (hUs : 0 < Us) :
    Us * deriv (fun Us ↦ log (Xs * Us / (Hs + Us))) Us = Hs / (Hs + Us) := by
  have hder : HasDerivAt (fun Us ↦ log (Xs * Us / (Hs + Us))) _ Us :=
    (((hasDerivAt_id' _).const_mul Xs).fun_div ((hasDerivAt_id' _).const_add Hs) (by positivity)).log (by positivity)
  rw [hder.deriv]
  field_simp
  ring

/-- At fixed Xs and Us, the negative logarithmic derivative −∂ln(qs·ΔV)/∂ln Hs of the equilibrium step energy with respect to the summed hardness is Hs/(Hs + Us). -/
theorem step_log_sensitivity_to_summed_hardness (Xs Hs Us : ℝ) (hXs : 0 < Xs) (hHs : 0 < Hs) (hUs : 0 < Us) :
    (-Hs) * deriv (fun Hs ↦ log (Xs * Us / (Hs + Us))) Hs = Hs / (Hs + Us) := by
  have hder : HasDerivAt (fun Hs ↦ log (Xs * Us / (Hs + Us))) _ Hs :=
    ((hasDerivAt_const _ (Xs * Us)).fun_div ((hasDerivAt_id' _).add_const Us) (by positivity)).log (by positivity)
  rw [hder.deriv]
  field_simp
  ring

end ElectronegativityEqualisationAndThePotentialStep
